import Mathlib

/-!
# Charge transfer in a metal–semiconductor bond by electronegativity equalisation

A metal atom A and a semiconductor atom B form a bond across an interface and are neutral as a pair. Each atom's energy is quadratic in its charge, and the two charges interact as point charges in vacuum at the bond length d. Any other bonding energy is independent of the charge transferred.

For one atom, ionz is the ionisation energy and aff the electron affinity. XA and XB are the Mulliken electronegativities (ionz + aff)/2, and hA and hB the hardnesses ionz − aff. With kk = e²/(4πε₀), Jc = kk/d is the magnitude of the interaction energy of two unit charges, and Den = hA + hB − 2·Jc. The number of electrons given by A to B at the stationary point of the energy is qs, written qd where its dependence on d matters. The length dcs = 2·kk/(hA + hB) is the bond length at which Den vanishes.
-/

open Real

namespace ChargeTransferInAMetalSemiconductor

/-- The quadratic atomic energy, with the electronegativity as linear coefficient and half the hardness as quadratic coefficient, equals the ionisation energy at charge +1, counted from the neutral atom. -/
theorem atomic_energy_at_charge_plus_one_eq_ionisation_energy (ionz aff : ℝ) (hionz : 0 < ionz) (haff : 0 < aff) :
    (ionz + aff) / 2 * 1 + (ionz - aff) / 2 * 1 ^ 2 = ionz := by
  ring

/-- The same quadratic atomic energy equals minus the electron affinity at charge −1, counted from the neutral atom. -/
theorem atomic_energy_at_charge_minus_one_eq_neg_affinity (ionz aff : ℝ) (hionz : 0 < ionz) (haff : 0 < aff) :
    (ionz + aff) / 2 * (-1) + (ionz - aff) / 2 * (-1) ^ 2 = -aff := by
  ring

/-- At the transferred charge qs, the energy of the pair relative to zero transfer is minus the squared electronegativity difference divided by 2·Den. -/
theorem pair_energy_at_stationary_charge (XA XB hA hB Jc Den qs : ℝ) (hXA : 0 < XA) (hXB : 0 < XB) (hhA : 0 < hA) (hhB : 0 < hB)
    (hJc : 0 < Jc) (hne : Den ≠ 0) (hne1 : 2 * Den ≠ 0) (eDen : Den = hA + hB - 2 * Jc)
    (eqs : qs = (XB - XA) / Den) :
    XA * qs + hA * qs ^ 2 / 2 - XB * qs + hB * qs ^ 2 / 2 - Jc * qs ^ 2 = (-(XB - XA) ^ 2) / (2 * Den) := by
  subst eqs eDen
  field_simp
  ring

/-- The energies for transferring one whole electron from A to B and one whole electron from B to A add up to Den. -/
theorem sum_of_complete_transfer_energies_eq_den (XA XB hA hB Jc Den : ℝ) (hXA : 0 < XA) (hXB : 0 < XB) (hhA : 0 < hA) (hhB : 0 < hB)
    (hJc : 0 < Jc) (eDen : Den = hA + hB - 2 * Jc) :
    XA * 1 + hA * 1 ^ 2 / 2 - XB * 1 + hB * 1 ^ 2 / 2 - Jc * 1 ^ 2 + (XA * (-1) + hA * (-1) ^ 2 / 2 - XB * (-1) + hB * (-1) ^ 2 / 2 - Jc * (-1) ^ 2) = Den := by
  subst eDen
  ring

/-- The stationary transferred charge at bond length d equals its value without the attraction between the ions, (XB − XA)/(hA + hB), multiplied by d/(d − dcs). -/
theorem stationary_charge_eq_unattracted_charge_mul_length_factor (XA XB hA hB kk d dcs qd : ℝ) (hXA : 0 < XA) (hXB : 0 < XB) (hhA : 0 < hA) (hhB : 0 < hB)
    (hkk : 0 < kk) (hd : 0 < d) (hne : hA + hB - 2 * kk / d ≠ 0) (hne1 : d - dcs ≠ 0)
    (edcs : dcs = 2 * kk / (hA + hB)) (eqd : qd = (XB - XA) / (hA + hB - 2 * kk / d)) :
    qd = (XB - XA) / (hA + hB) * d / (d - dcs) := by
  subst eqd edcs
  field_simp

/-- For a nonzero stationary charge, the derivative with respect to the bond length, multiplied by d and divided by the charge, equals −2·Jc/Den with Jc = kk/d. -/
theorem relative_sensitivity_of_charge_to_bond_length (XA XB hA hB kk d qd : ℝ) (hXA : 0 < XA) (hXB : 0 < XB) (hhA : 0 < hA) (hhB : 0 < hB)
    (hkk : 0 < kk) (hd : 0 < d) (hne : hA + hB - 2 * kk / d ≠ 0) (hne1 : qd ≠ 0)
    (eqd : qd = (XB - XA) / (hA + hB - 2 * kk / d)) :
    d * deriv (fun d ↦ (XB - XA) / (hA + hB - 2 * kk / d)) d / qd = (-(2 * kk / d)) / (hA + hB - 2 * kk / d) := by
  subst eqd
  have hder : HasDerivAt (fun d ↦ (XB - XA) / (hA + hB - 2 * kk / d)) _ d :=
    (hasDerivAt_const _ (XB - XA)).fun_div (((hasDerivAt_const _ (2 * kk)).fun_div (hasDerivAt_id' _) (by positivity)).const_sub (hA + hB)) hne
  rw [hder.deriv]
  grind

end ChargeTransferInAMetalSemiconductor
